import Mathlib

/-!
# Via and metal failures in the yield of via chains

A via chain is a series path of vias and metal lines that passes only if no element is open. Chains 1 and 2 have nu1 and nu2 vias and x1 and x2 metal segments of one common length. Each via survives with probability s and each segment with probability r, all independently, so the natural logarithm of the pass probability of chain 1 is nu1·log s + x1·log r, and likewise for chain 2. The number q is the factor by which a chain has more vias and more segments than chain 1, and t is a positive number that sets a joint change of s and r. For the sampling error, y is the pass probability of a chain and nt the number of chips tested, with independent outcomes.
-/

open Real

namespace ViaAndMetalFailuresInThe

/-- The log pass probability of chain 1 times x2, minus that of chain 2 times x1, equals (nu1·x2 − nu2·x1)·log s. The metal survival probability r drops out. -/
theorem metal_cancels_in_weighted_log_yield_difference (nu1 nu2 x1 x2 s r : ℝ) (hnu1 : 0 < nu1) (hnu2 : 0 < nu2) (hx1 : 0 < x1) (hx2 : 0 < x2)
    (hs : 0 < s) (hr : 0 < r) :
    x2 * (nu1 * log s + x1 * log r) - x1 * (nu2 * log s + x2 * log r) = (nu1 * x2 - nu2 * x1) * log s := by
  ring

/-- For a chain with q·nu1 vias and q·x1 metal segments, the log pass probability stays the same when s is replaced by s·t^x1 and r by r·t^(−nu1). -/
theorem log_yield_unchanged_by_via_metal_trade (nu1 x1 t q s r : ℝ) (hnu1 : 0 < nu1) (hx1 : 0 < x1) (ht : 0 < t) (hq : 0 < q)
    (hs : 0 < s) (hr : 0 < r) :
    q * nu1 * (log s + x1 * log t) + q * x1 * (log r - nu1 * log t) = q * (nu1 * log s + x1 * log r) := by
  ring

/-- The square of the derivative of −log y with respect to y, times the variance y·(1 − y)/nt of the observed pass fraction, equals (1 − y)/(nt·y). This is the first-order variance of minus the logarithm of the observed pass fraction. -/
theorem first_order_variance_of_neg_log_yield (nt y : ℝ) (hnt : 0 < nt) (hy : 0 < y) :
    (deriv (fun y ↦ -log y) y) ^ 2 * y * (1 - y) / nt = (1 - y) / (nt * y) := by
  have hder : HasDerivAt (fun y ↦ -log y) _ y :=
    ((hasDerivAt_id' _).log (by positivity)).fun_neg
  rw [hder.deriv]
  field_simp

end ViaAndMetalFailuresInThe
